import Mathlib

/-!
# Self-heating of a metal line with resistance feedback

A current heats a long metal line of cross-section A, which loses the heat ΔT/R per unit length to a sink, where ΔT is its uniform rise above the fixed sink temperature. Its resistivity is ρ₀(1 + αΔT), with α > 0.

At fixed current density j, q = ρ₀ARj² is the steady rise without feedback, v = αq the feedback strength, th the rise at time t after switch-on, and tau is R times the heat capacity per unit length. The runaway current density is 1/√(αρ₀AR).

For the change of reference temperature, x is ΔT, D is the sink temperature minus the reference temperature, and rr and ar are the resistivity and its temperature coefficient at the reference temperature.

At fixed electric field E along the line, y is α times the steady ΔT, and g = αARE²/ρ₀.
-/

open Real

namespace SelfHeatingOfAMetalLine

/-- For a feedback strength other than 1, the exponential formula for the temperature rise after switch-on satisfies the heat balance tau · dΔT/dt = q − (1 − v)ΔT. -/
theorem transient_rise_satisfies_heat_balance (q v t tau th : ℝ) (hq : 0 < q) (hv : 0 < v) (ht : 0 < t) (htau : 0 < tau)
    (hne : 1 - v ≠ 0) (eth : th = q / (1 - v) * (1 - exp ((-(1 - v)) * t / tau))) :
    tau * deriv (fun t ↦ q / (1 - v) * (1 - exp ((-(1 - v)) * t / tau))) t = q - (1 - v) * th := by
  subst eth
  have hder : HasDerivAt (fun t ↦ q / (1 - v) * (1 - exp ((-(1 - v)) * t / tau))) _ t :=
    ((((hasDerivAt_id' _).const_mul (-(1 - v))).div_const tau).exp.const_sub 1).const_mul (q / (1 - v))
  rw [hder.deriv]
  field_simp
  ring

/-- For a sink warmer than the reference temperature, the linear resistivity law can be rewritten in terms of the rise above the sink, with resistivity rr(1 + ar·D) and temperature coefficient ar/(1 + ar·D) at the sink temperature. -/
theorem resistivity_law_referred_to_sink_temperature (x rr ar D : ℝ) (hx : 0 < x) (hrr : 0 < rr) (har : 0 < ar) (hD : 0 < D) :
    rr * (1 + ar * (D + x)) = rr * (1 + ar * D) * (1 + ar / (1 + ar * D) * x) := by
  field_simp
  ring

/-- At fixed electric field, the scaled temperature rise y = (−1 + √(1 + 4g))/2 satisfies the steady heat balance y(1 + y) = g. -/
theorem steady_rise_at_fixed_field_solves_balance (g y : ℝ) (hg : 0 < g) (ey : y = ((-1) + √(1 + 4 * g)) / 2) :
    y * (1 + y) = g := by
  subst ey
  grind

/-- At the steady rise for a fixed electric field, the squared ratio of the current density to the runaway current density, g/(1 + y)², equals y/(1 + y). -/
theorem squared_current_ratio_at_fixed_field (g y : ℝ) (hg : 0 < g) (hne : (1 + y) ^ 2 ≠ 0) (hne1 : 1 + y ≠ 0)
    (ey : y = ((-1) + √(1 + 4 * g)) / 2) :
    g / (1 + y) ^ 2 = y / (1 + y) := by
  subst ey
  grind

end SelfHeatingOfAMetalLine
